import Mathlib

/-!
# Hirshfeld partition: pointwise identities for the information loss and the oxygen weight in water

Hirshfeld's rule gives each atom the share ρ_A⁰/ρ⁰ of a molecular electron density ρ, where the promolecule ρ⁰ is the sum of the reference atoms ρ_A⁰. The resulting information loss is ∫ρ ln(ρ/ρ⁰). Each reference atom is a reference population times a fixed, positive, normalised shape. Both theorems concern one point in space.

In the first, there are two atoms: t is the value of ρ, u1 and u2 are the reference populations, and v1 and v2 are the values of the shapes.

The second concerns a model of water. There u1 is the value of the oxygen shape, u2 is the mean value of the two hydrogen shapes, and x is the total number of electrons moved from the hydrogens to oxygen in the reference. The promolecule holds ten electrons and has the value (8 + x)·u1 + (2 − x)·u2.
-/

open Real

namespace HirshfeldPartitionPointwiseIdentitiesForThe

/-- For two atoms with positive density, populations and shapes, the derivative of the loss integrand ρ ln(ρ/ρ⁰) with respect to the first reference population u1 is −t·v1/(u1·v1 + u2·v2). This is minus the density times the first atom's shape, divided by the promolecule. -/
theorem loss_integrand_deriv_reference_population (t u1 u2 v1 v2 : ℝ) (ht : 0 < t) (hu1 : 0 < u1) (hu2 : 0 < u2) (hv1 : 0 < v1)
    (hv2 : 0 < v2) :
    deriv (fun u1 ↦ t * log (t / (u1 * v1 + u2 * v2))) u1 = (-t) * v1 / (u1 * v1 + u2 * v2) := by
  have hder : HasDerivAt (fun u1 ↦ t * log (t / (u1 * v1 + u2 * v2))) _ u1 :=
    (((hasDerivAt_const _ t).fun_div (((hasDerivAt_id' _).mul_const v1).add_const (u2 * v2)) (by positivity)).log (by positivity)).const_mul t
  rw [hder.deriv]
  field_simp
  ring

/-- For positive shapes, a positive reference transfer x and a nonzero promolecule, the Hirshfeld weight of oxygen minus its fraction (8 + x)/10 of the reference electrons equals (8 + x)(2 − x)/10 times the shape difference u1 − u2, divided by the promolecule. -/
theorem oxygen_weight_minus_population_fraction (u1 u2 x : ℝ) (hu1 : 0 < u1) (hu2 : 0 < u2) (hx : 0 < x)
    (hne : (8 + x) * u1 + (2 - x) * u2 ≠ 0) :
    (8 + x) * u1 / ((8 + x) * u1 + (2 - x) * u2) - (8 + x) / 10 = (8 + x) * (2 - x) / 10 * (u1 - u2) / ((8 + x) * u1 + (2 - x) * u2) := by
  field_simp
  ring

end HirshfeldPartitionPointwiseIdentitiesForThe
